import Mathlib

/-!
# Bending of two lines under one-sided capillary suction

Two identical long lines of height Hs and width ws stand on a rigid substrate, separated by a liquid-filled gap of undeformed width ss; their outer faces are dry. The liquid has surface tension gs and contact angle th. Each line bends as a clamped Euler–Bernoulli beam with plane-strain modulus Es = E/(1 − ν²) (Young's modulus E, Poisson's ratio ν), loaded only by the uniform suction ps. Its deflection at height z is taken as v(z) = ps·z²(6Hs² − 4Hs·z + z²)/(2Es·ws³).

As is the aspect ratio Hs/ws, and sas is the adhesion strength at the foot. The undeformed gap has suction p₀ = 2gs·cos(th)/ss and adhesion-limited aspect ratio A₀, with A₀² = sas·ss/(6gs·cos(th)). Neglecting the wall's tilt at the meniscus, the fraction u by which the gap closes at the top obeys u(1 − u) = 3p₀·ws·As⁴/(Es·ss).
-/

open Real

namespace BendingOfTwoLinesUnderOne

/-- The slope dv/dz of the deflection profile at the top of the line, z = Hs, equals 4δ/(3Hs), where δ = 3ps·Hs⁴/(2Es·ws³) is the deflection at the top. -/
theorem tip_slope_eq_four_thirds_tip_deflection_over_height (Hs ws ps Es : ℝ) (hHs : 0 < Hs) (hws : 0 < ws) (hps : 0 < ps) (hEs : 0 < Es) :
    deriv (fun z ↦ ps * z ^ 2 * (6 * Hs ^ 2 - 4 * Hs * z + z ^ 2) / (2 * Es * ws ^ 3)) Hs = 4 / (3 * Hs) * 3 * ps * Hs ^ 4 / (2 * Es * ws ^ 3) := by
  have hder : HasDerivAt (fun z ↦ ps * z ^ 2 * (6 * Hs ^ 2 - 4 * Hs * z + z ^ 2) / (2 * Es * ws ^ 3)) _ Hs :=
    ((((hasDerivAt_id' _).fun_pow 2).const_mul ps).fun_mul ((((hasDerivAt_id' _).const_mul (4 * Hs)).const_sub (6 * Hs ^ 2)).fun_add ((hasDerivAt_id' _).fun_pow 2))).div_const (2 * Es * ws ^ 3)
  rw [hder.deriv]
  field_simp
  ring

/-- The load term 3p₀·ws·As⁴/(Es·ss) of the gap-closure equation equals η·As⁴/A₀⁴, where η = sas²·ws/(6Es·gs·cos(th)). The contact angle is taken positive, with nonzero cosine. -/
theorem gap_closure_load_in_terms_of_adhesion_limit (ws ss gs Es sas As th : ℝ) (hws : 0 < ws) (hss : 0 < ss) (hgs : 0 < gs) (hEs : 0 < Es)
    (hsas : 0 < sas) (hAs : 0 < As) (hth : 0 < th)
    (hne : (sas * ss / (6 * gs * cos th)) ^ 2 ≠ 0) (hne1 : 6 * Es * gs * cos th ≠ 0)
    (hne2 : 6 * gs * cos th ≠ 0) :
    3 * (2 * gs * cos th / ss) * ws * As ^ 4 / (Es * ss) = sas ^ 2 * ws / (6 * Es * gs * cos th) * As ^ 4 / (sas * ss / (6 * gs * cos th)) ^ 2 := by
  field_simp
  ring

end BendingOfTwoLinesUnderOne
